import Mathlib

/-!
# Nuclear spin–spin coupling in the Hubbard dimer: full CI, RHF and UHF

Two electrons occupy a Hubbard dimer with hopping t > 0 and on-site repulsion U > 0; x = U/t. Each site spin couples to its own nuclear moment with Fermi contact strength λ. The reduced spin–spin coupling K is the energy's mixed second derivative with respect to the two moments.

These expressions are taken as given. In full configuration interaction (CI), K = λ²cos²η/(2·Del), where Del = (W−U)/2 is the singlet–triplet gap, W = √(U²+16t²), and cos²η = (W+U)/(2W) is the ground state's covalent weight. In restricted Hartree–Fock (RHF), K = λ²/(4(2t−U)). In unrestricted Hartree–Fock (UHF), for U > 2t, the longitudinal coupling is K = λ²t²/(U(U²−4t²)).

KF is the full CI value of K/λ². kR and kU are the RHF and UHF values of K/K₀, where K₀ = λ²/(8t) is the coupling at U = 0.
-/

open Real

namespace NuclearSpinSpinCouplingInThe

/-- The covalent weight (W+U)/(2W) divided by twice the singlet–triplet gap equals (W+U)²/(32t²W), the full CI coupling in units of λ². -/
theorem full_ci_coupling_closed_form (t U W Del KF : ℝ) (ht : 0 < t) (hU : 0 < U) (hne : 2 * Del ≠ 0)
    (eW : W = √(U ^ 2 + 16 * t ^ 2)) (eDel : Del = (W - U) / 2)
    (eKF : KF = (W + U) ^ 2 / (32 * t ^ 2 * W)) :
    (W + U) / (2 * W) / (2 * Del) = KF := by
  subst eKF eDel eW
  grind

/-- For U = xt with x ≠ 2, the RHF coupling λ²/(4(2t−U)) divided by K₀ = λ²/(8t) equals 2/(2−x). -/
theorem rhf_coupling_ratio_in_terms_of_u_over_t (t x kR : ℝ) (ht : 0 < t) (hx : 0 < x) (hne : 2 - x ≠ 0) (hne1 : 4 * (2 * t - x * t) ≠ 0)
    (ekR : kR = 2 / (2 - x)) :
    8 * t * (1 / (4 * (2 * t - x * t))) = kR := by
  subst ekR
  field_simp
  ring

/-- For U = xt with x ≠ 2, the expression λ²t²/(U(U²−4t²)), which is the longitudinal UHF coupling when x > 2, divided by K₀ = λ²/(8t) equals 8/(x(x²−4)). -/
theorem uhf_coupling_ratio_in_terms_of_u_over_t (t x kU : ℝ) (ht : 0 < t) (hx : 0 < x) (hne : x * (x ^ 2 - 4) ≠ 0)
    (hne1 : x * t * ((x * t) ^ 2 - 4 * t ^ 2) ≠ 0) (ekU : kU = 8 / (x * (x ^ 2 - 4))) :
    8 * t * (t ^ 2 / (x * t * ((x * t) ^ 2 - 4 * t ^ 2))) = kU := by
  subst ekU
  field_simp

end NuclearSpinSpinCouplingInThe
